import Mathlib

/-!
# Conversion of HCl to InCl along an indium boat

HCl flows over condensed indium (activity 1) and reacts at its surface only: HCl + In ⇌ InCl + ½ H₂, with InCl the sole chloride product. The boat is isothermal and in steady state; the gases are ideal and in plug flow without axial diffusion. HCl is dilute, so the hydrogen pressure and the volumetric flow Qf (at boat temperature and pressure) are constant. The inlet gas has HCl concentration c0 and no InCl.

The conversion, x or X, is the fraction of inlet HCl turned into InCl. Per unit area, HCl is consumed at rate kf·c0·(1 − x) and re-formed at rate kr·c0·x; kf and kr are velocities, with kr absorbing the hydrogen pressure. The equilibrium conversion is xe = kf/(kf + kr), a is the metal area already passed, and n = kf·A/Qf, where A is the total metal area.
-/

open Real

namespace ConversionOfHclToInclAlong

/-- The net HCl consumption per unit area, kf·c0·(1 − x) − kr·c0·x, equals kf·c0·(1 − x/xe), where xe = kf/(kf + kr) is the equilibrium conversion. -/
theorem net_surface_rate_in_terms_of_equilibrium_conversion (kf kr c0 x : ℝ) (hkf : 0 < kf) (hkr : 0 < kr) (hc0 : 0 < c0) (hx : 0 < x) :
    kf * c0 * (1 - x) - kr * c0 * x = kf * c0 * (1 - x / (kf / (kf + kr))) := by
  field_simp
  ring

/-- The conversion profile X = xe·(1 − exp(−kf·a/(Qf·xe))) satisfies the plug-flow HCl balance Qf·dX/da = kf·(1 − X/xe) for a > 0. -/
theorem conversion_profile_satisfies_plug_flow_balance (kf xe Qf a X : ℝ) (hkf : 0 < kf) (hxe : 0 < xe) (hQf : 0 < Qf) (ha : 0 < a)
    (eX : X = xe * (1 - exp ((-kf) * a / (Qf * xe)))) :
    Qf * deriv (fun a ↦ xe * (1 - exp ((-kf) * a / (Qf * xe)))) a = kf * (1 - X / xe) := by
  subst eX
  have hder : HasDerivAt (fun a ↦ xe * (1 - exp ((-kf) * a / (Qf * xe)))) _ a :=
    ((((hasDerivAt_id' _).const_mul (-kf)).div_const (Qf * xe)).exp.const_sub 1).const_mul xe
  rw [hder.deriv]
  field_simp
  ring

/-- At fixed n > 0, the derivative of the exit conversion xe·(1 − exp(−n/xe)) with respect to the equilibrium conversion xe is 1 − (1 + n/xe)·exp(−n/xe). -/
theorem derivative_of_exit_conversion_wrt_equilibrium_conversion (xe n : ℝ) (hxe : 0 < xe) (hn : 0 < n) :
    deriv (fun xe ↦ xe * (1 - exp ((-n) / xe))) xe = 1 - (1 + n / xe) * exp ((-n) / xe) := by
  have hder : HasDerivAt (fun xe ↦ xe * (1 - exp ((-n) / xe))) _ xe :=
    (hasDerivAt_id' _).fun_mul (((hasDerivAt_const _ (-n)).fun_div (hasDerivAt_id' _) (by positivity)).exp.const_sub 1)
  rw [hder.deriv]
  field_simp
  ring

end ConversionOfHclToInclAlong
